import Mathlib

/-!
# Dielectric charging in a cycled capacitive switch

The dielectric of a capacitive switch charges while the switch is down and discharges while it is up. Charge is measured as a fraction of the constant value approached when the switch stays down. This fraction f follows df/dt = (1 − f)/tc when down and df/dt = −f/td when up, with constant charging time tc and discharging time td. The transit between the positions takes no time. The symbol x is the charge fraction at the start of a down phase, and t is the time since that start. The switch is down for the fraction d of each period. For one cycle, p is the down time divided by tc, and q is the up time divided by td.
-/

open Real

namespace DielectricChargingInACycledCapacitive

/-- During the down phase, the charge fraction 1 − (1 − x)·exp(−t/tc) changes at the rate given by the unfilled fraction divided by the charging time. -/
theorem down_phase_charge_satisfies_rate_equation (x t tc : ℝ) (hx : 0 < x) (ht : 0 < t) (htc : 0 < tc) :
    deriv (fun t ↦ 1 - (1 - x) * exp ((-t) / tc)) t = (1 - (1 - (1 - x) * exp ((-t) / tc))) / tc := by
  have hder : HasDerivAt (fun t ↦ 1 - (1 - x) * exp ((-t) / tc)) _ t :=
    (((hasDerivAt_id' _).fun_neg.div_const tc).exp.const_mul (1 - x)).const_sub 1
  rw [hder.deriv]
  ring

/-- The charge fraction after one down phase and one up phase has the derivative exp(−(p + q)) with respect to the starting fraction x. -/
theorem deriv_next_cycle_charge_wrt_starting_charge (x p q : ℝ) (hx : 0 < x) (hp : 0 < p) (hq : 0 < q) :
    deriv (fun x ↦ (1 - (1 - x) * exp (-p)) * exp (-q)) x = exp (-(p + q)) := by
  have hder : HasDerivAt (fun x ↦ (1 - (1 - x) * exp (-p)) * exp (-q)) _ x :=
    ((((hasDerivAt_id' _).const_sub 1).mul_const (exp (-p))).const_sub 1).mul_const (exp (-q))
  rw [hder.deriv]
  simp only [Real.exp_add, Real.exp_sub, Real.exp_neg]
  field_simp

/-- The charge fraction in the fast-cycling limit, written with the rates d/tc and (1 − d)/td, equals d·td/(d·td + (1 − d)·tc). -/
theorem fast_cycling_charge_level_rate_form_eq_time_form (tc td d : ℝ) (htc : 0 < tc) (htd : 0 < td) (hd : 0 < d)
    (hne : d / tc + (1 - d) / td ≠ 0) (hne1 : d * td + (1 - d) * tc ≠ 0) :
    d / tc / (d / tc + (1 - d) / td) = d * td / (d * td + (1 - d) * tc) := by
  field_simp

/-- The coefficient of the period in the first-order swing of the charge fraction, written as the product of the rates d/tc and (1 − d)/td over their sum, equals d·(1 − d)/(d·td + (1 − d)·tc). -/
theorem first_order_charge_swing_per_period_rate_form_eq_time_form (tc td d : ℝ) (htc : 0 < tc) (htd : 0 < td) (hd : 0 < d)
    (hne : d / tc + (1 - d) / td ≠ 0) (hne1 : d * td + (1 - d) * tc ≠ 0) :
    d / tc * ((1 - d) / td) / (d / tc + (1 - d) / td) = d * (1 - d) / (d * td + (1 - d) * tc) := by
  field_simp

end DielectricChargingInACycledCapacitive
